import Mathlib

/-!
# A gas bubble nucleus in a uniform electric field: interior field and nucleation barrier

A spherical, uncharged, thin-walled gas bubble of relative permittivity 1 lies in an incompressible linear dielectric liquid of relative permittivity ek. Far away the electric field is uniform, of strength E₀. The potential is −Ak·E₀·r·cos θ inside and −E₀(r + B·a³/r²)cos θ outside, with a the bubble radius and θ measured from the field direction. Thus Ak is the ratio of interior to distant field, and continuity of the potential gives B = Ak − 1.

The surface-averaged inward electric pressure on the wall is pb = (3/2)ε₀E₀²·ek(ek − 1)/(2ek + 1), with ε₀ the vacuum permittivity. The surface tension gg is independent of field and curvature, and PP is the fixed excess pressure of the gas. The work of forming a bubble of radius R is taken as 4π·gg·R² − (4/3)π·R³(PP − pb). Its value at the critical radius R = 2gg/(PP − pb) is the nucleation barrier.
-/

open Real

namespace AGasBubbleNucleusInA

/-- For ek > 0, the interior field factor Ak = 3ek/(2ek + 1) satisfies Ak = ek(1 − 2B) with B = Ak − 1, the condition that the normal displacement is continuous at the wall. -/
theorem interior_field_factor_satisfies_displacement_continuity (ek Ak : ℝ) (hek : 0 < ek) (eAk : Ak = 3 * ek / (2 * ek + 1)) :
    Ak = ek * (1 - 2 * (Ak - 1)) := by
  subst eAk
  field_simp
  ring

/-- For ek > 0 and Ak = 3ek/(2ek + 1), the quantity (ek − 1)Ak/2 equals (3/2)ek(ek − 1)/(2ek + 1), the expression for the mean wall pressure in units of ε₀E₀². -/
theorem mean_wall_pressure_in_terms_of_interior_field_factor (ek Ak : ℝ) (hek : 0 < ek) (eAk : Ak = 3 * ek / (2 * ek + 1)) :
    (ek - 1) * Ak / 2 = 3 / 2 * ek * (ek - 1) / (2 * ek + 1) := by
  subst eAk
  ring

/-- At zero field, with positive surface tension and excess pressure, the work of forming a bubble of the critical radius a = 2gg/PP equals (4/3)π·gg·a². -/
theorem zero_field_barrier_height (gg PP : ℝ) (hgg : 0 < gg) (hPP : 0 < PP) :
    4 * π * gg * (2 * gg / PP) ^ 2 - 4 / 3 * π * (2 * gg / PP) ^ 3 * (PP - 0) = 4 / 3 * π * gg * (2 * gg / PP) ^ 2 := by
  field_simp
  ring

/-- For positive surface tension and excess pressure, the derivative of the nucleation barrier with respect to the mean electric pressure pb at pb = 0, divided by the zero-field barrier, equals a/gg, where a = 2gg/PP is the zero-field critical radius. -/
theorem relative_barrier_slope_eq_critical_radius_div_surface_tension (gg PP : ℝ) (hgg : 0 < gg) (hPP : 0 < PP)
    (hne : 4 * π * gg * (2 * gg / (PP - 0)) ^ 2 - 4 / 3 * π * (2 * gg / (PP - 0)) ^ 3 * (PP - 0) ≠ 0)
    (hne1 : PP - 0 ≠ 0) :
    deriv (fun pb ↦ 4 * π * gg * (2 * gg / (PP - pb)) ^ 2 - 4 / 3 * π * (2 * gg / (PP - pb)) ^ 3 * (PP - pb)) 0 / (4 * π * gg * (2 * gg / (PP - 0)) ^ 2 - 4 / 3 * π * (2 * gg / (PP - 0)) ^ 3 * (PP - 0)) = 2 * gg / PP / gg := by
  have hder : HasDerivAt (fun pb ↦ 4 * π * gg * (2 * gg / (PP - pb)) ^ 2 - 4 / 3 * π * (2 * gg / (PP - pb)) ^ 3 * (PP - pb)) _ 0 :=
    ((((hasDerivAt_const _ (2 * gg)).fun_div ((hasDerivAt_id' _).const_sub PP) (by positivity)).fun_pow 2).const_mul (4 * π * gg)).fun_sub (((((hasDerivAt_const _ (2 * gg)).fun_div ((hasDerivAt_id' _).const_sub PP) (by positivity)).fun_pow 3).const_mul (4 / 3 * π)).fun_mul ((hasDerivAt_id' _).const_sub PP))
  rw [hder.deriv]
  grind

end AGasBubbleNucleusInA
